import Mathlib

/-!
# A Coulomb centre in a uniform field: parabolic separation and second-order perturbation algebra

A particle (mass = ħ = 1) moves in V = −k/r+Fz (kk = k, Fs = F). In parabolic coordinates xi = r+z, eta = r−z, V separates with functions fS(xi), gS(eta), and A = R_z−Fρ²/2 is conserved (R_z: Runge–Lenz component; ρ² = xi·eta). At energy −κ²/2, separation gives operators K±λt², where K = −(d/dt)t(d/dt)+t/4+m²/(4t), t = κ·xi or κ·eta, ll = λ = F/(4κ³), and mm = m is the magnetic quantum number. Their eigenvalues through second order, nu±λ·Pnu+λ²·Qnu, are bone (+) and btwo (−), with K's eigenvalue nu = (nn±qq)/2; nn is the principal quantum number, qq the difference of parabolic quantum numbers. The matrix elements of t², taken as given, involve wp1, wm1, wp3, wm3, which are s²−m²/4 at s = nu+1/2, nu−1/2, nu+3/2, nu−3/2. Ssh, Bsh, Gsh abbreviate polynomials; a1s is A's first-order eigenvalue shift, r2s the zero-field mean of ρ².
-/

open Real

namespace ACoulombCentreInAUniform

/-- With fS = −k + F·xi²/2 and gS = −k − F·eta²/2, the quotient (fS + gS)/(xi + eta) equals the potential −k/r + Fz, where r = (xi + eta)/2 and z = (xi − eta)/2. -/
theorem coulomb_plus_uniform_field_has_separable_form (xi eta kk Fs fS gS : ℝ) (hxi : 0 < xi) (heta : 0 < eta) (hkk : 0 < kk)
    (efS : fS = (-kk) + Fs * xi ^ 2 / 2) (egS : gS = (-kk) - Fs * eta ^ 2 / 2) :
    (fS + gS) / (xi + eta) = (-kk) / ((xi + eta) / 2) + Fs * (xi - eta) / 2 := by
  subst egS efS
  field_simp
  ring

/-- For the same fS and gS, the potential part (xi·gS − eta·fS)/(xi + eta) of A equals −kz/r − Fρ²/2, written in parabolic coordinates. -/
theorem potential_part_of_generalised_runge_lenz_integral (xi eta kk Fs fS gS : ℝ) (hxi : 0 < xi) (heta : 0 < eta) (hkk : 0 < kk)
    (efS : fS = (-kk) + Fs * xi ^ 2 / 2) (egS : gS = (-kk) - Fs * eta ^ 2 / 2) :
    (xi * gS - eta * fS) / (xi + eta) = (-kk) * (xi - eta) / (xi + eta) - Fs * xi * eta / 2 := by
  subst egS efS
  field_simp
  ring

/-- The expression 4nu² + wp1 + wm1 for the diagonal matrix element of t² equals the first-order coefficient Pnu = 6nu² + (1 − m²)/2. -/
theorem diagonal_element_eq_first_order_coefficient (nu mm Pnu wm1 wp1 : ℝ) (hnu : 0 < nu) (ePnu : Pnu = 6 * nu ^ 2 + (1 - mm ^ 2) / 2)
    (ewm1 : wm1 = (nu - 1 / 2) ^ 2 - mm ^ 2 / 4) (ewp1 : wp1 = (nu + 1 / 2) ^ 2 - mm ^ 2 / 4) :
    4 * nu ^ 2 + wp1 + wm1 = Pnu := by
  subst ewp1 ewm1 ePnu
  ring

/-- The terms of the second-order perturbation sum that belong to the levels nu + 1 and nu − 1 add up to −64nu³ − 16nu + 8m²·nu. -/
theorem second_order_terms_from_levels_one_step_away (nu mm wm1 wp1 : ℝ) (hnu : 0 < nu) (ewm1 : wm1 = (nu - 1 / 2) ^ 2 - mm ^ 2 / 4)
    (ewp1 : wp1 = (nu + 1 / 2) ^ 2 - mm ^ 2 / 4) :
    (-(4 * nu + 2) ^ 2) * wp1 + (4 * nu - 2) ^ 2 * wm1 = (-64) * nu ^ 3 - 16 * nu + 8 * mm ^ 2 * nu := by
  subst ewp1 ewm1
  ring

/-- The terms of the second-order perturbation sum that belong to the levels nu + 2 and nu − 2 add up to −4nu³ − 3nu + m²·nu. -/
theorem second_order_terms_from_levels_two_steps_away (nu mm wm1 wm3 wp1 wp3 : ℝ) (hnu : 0 < nu) (ewm1 : wm1 = (nu - 1 / 2) ^ 2 - mm ^ 2 / 4)
    (ewm3 : wm3 = (nu - 3 / 2) ^ 2 - mm ^ 2 / 4) (ewp1 : wp1 = (nu + 1 / 2) ^ 2 - mm ^ 2 / 4)
    (ewp3 : wp3 = (nu + 3 / 2) ^ 2 - mm ^ 2 / 4) :
    (-wp1) * wp3 / 2 + wm1 * wm3 / 2 = (-4) * nu ^ 3 - 3 * nu + mm ^ 2 * nu := by
  subst ewp3 ewp1 ewm3 ewm1
  ring

/-- The four second-order terms, from the levels nu ± 1 and nu ± 2, add up to the coefficient Qnu = −nu(68nu² − 9m² + 19). -/
theorem four_terms_sum_to_second_order_coefficient (nu mm Qnu wm1 wm3 wp1 wp3 : ℝ) (hnu : 0 < nu)
    (eQnu : Qnu = (-nu) * (68 * nu ^ 2 - 9 * mm ^ 2 + 19))
    (ewm1 : wm1 = (nu - 1 / 2) ^ 2 - mm ^ 2 / 4) (ewm3 : wm3 = (nu - 3 / 2) ^ 2 - mm ^ 2 / 4)
    (ewp1 : wp1 = (nu + 1 / 2) ^ 2 - mm ^ 2 / 4) (ewp3 : wp3 = (nu + 3 / 2) ^ 2 - mm ^ 2 / 4) :
    (-(4 * nu + 2) ^ 2) * wp1 + (4 * nu - 2) ^ 2 * wm1 - wp1 * wp3 / 2 + wm1 * wm3 / 2 = Qnu := by
  subst ewp3 ewp1 ewm3 ewm1 eQnu
  ring

/-- The two eigenvalues truncated at second order have the sum bone + btwo = nn(1 + 6qq·λ − Ssh·λ²), where Ssh = 17nn² + 51qq² − 9m² + 19. -/
theorem sum_of_separated_eigenvalues_through_second_order (nn mm qq ll Ssh bone btwo : ℝ) (hnn : 0 < nn)
    (eSsh : Ssh = 17 * nn ^ 2 + 51 * qq ^ 2 - 9 * mm ^ 2 + 19)
    (ebone : bone = (nn + qq) / 2 + ll * (6 * ((nn + qq) / 2) ^ 2 + (1 - mm ^ 2) / 2) + ll ^ 2 * ((-((nn + qq) / 2)) * (68 * ((nn + qq) / 2) ^ 2 - 9 * mm ^ 2 + 19)))
    (ebtwo : btwo = (nn - qq) / 2 - ll * (6 * ((nn - qq) / 2) ^ 2 + (1 - mm ^ 2) / 2) + ll ^ 2 * ((-((nn - qq) / 2)) * (68 * ((nn - qq) / 2) ^ 2 - 9 * mm ^ 2 + 19))) :
    bone + btwo = nn * (1 + 6 * qq * ll - Ssh * ll ^ 2) := by
  subst ebtwo ebone eSsh
  ring

/-- The two eigenvalues truncated at second order have the difference bone − btwo = qq + Bsh·λ − qq·Gsh·λ², where Bsh = 3nn² + 3qq² − m² + 1 and Gsh = 51nn² + 17qq² − 9m² + 19. -/
theorem difference_of_separated_eigenvalues_through_second_order (nn mm qq ll Bsh Gsh bone btwo : ℝ) (hnn : 0 < nn)
    (eBsh : Bsh = 3 * nn ^ 2 + 3 * qq ^ 2 - mm ^ 2 + 1)
    (eGsh : Gsh = 51 * nn ^ 2 + 17 * qq ^ 2 - 9 * mm ^ 2 + 19)
    (ebone : bone = (nn + qq) / 2 + ll * (6 * ((nn + qq) / 2) ^ 2 + (1 - mm ^ 2) / 2) + ll ^ 2 * ((-((nn + qq) / 2)) * (68 * ((nn + qq) / 2) ^ 2 - 9 * mm ^ 2 + 19)))
    (ebtwo : btwo = (nn - qq) / 2 - ll * (6 * ((nn - qq) / 2) ^ 2 + (1 - mm ^ 2) / 2) + ll ^ 2 * ((-((nn - qq) / 2)) * (68 * ((nn - qq) / 2) ^ 2 - 9 * mm ^ 2 + 19))) :
    bone - btwo = qq + Bsh * ll - qq * Gsh * ll ^ 2 := by
  subst ebtwo ebone eGsh eBsh
  ring

/-- The given closed formulas for the first-order shift of the eigenvalue of A and for the zero-field mean of ρ² satisfy a1s = −F·r2s/2. -/
theorem first_order_shift_eq_neg_half_field_times_mean_rho_squared (nn kk mm qq Fs a1s r2s : ℝ) (hnn : 0 < nn) (hkk : 0 < kk)
    (ea1s : a1s = (-nn ^ 2) * (3 * nn ^ 2 - 3 * qq ^ 2 - mm ^ 2 + 1) * Fs / (4 * kk ^ 2))
    (er2s : r2s = nn ^ 2 * (3 * nn ^ 2 - 3 * qq ^ 2 - mm ^ 2 + 1) / (2 * kk ^ 2)) :
    a1s = (-Fs) * r2s / 2 := by
  subst er2s ea1s
  ring

end ACoulombCentreInAUniform
